import Mathlib

/-!
# Two channels of SF₆ dissociation by electron impact: logarithmic derivatives

Electrons break SF₆ in two channels: e + SF₆ → SF₅ + F + e (channel A) and e + SF₆ → SF₄ + 2F + e (channel B). The electrons are Maxwellian and the molecules are at rest. tau is Boltzmann's constant times the electron temperature, an energy. a and b are the threshold energies of channels A and B. Each cross section is zero below its threshold and, above it, equals a constant times (1 − threshold/E), where E is the electron energy. The constants, sA and sB, are the high-energy limits of the cross sections. In this model the rate coefficient of channel A is √tau · exp(−a/tau) times a factor independent of tau, and the branching ratio, channel A over channel B, is (sA/sB) · exp((b − a)/tau). The theorems start from these expressions.
-/

open Real

namespace TwoChannelsOfSfDissociationBy

/-- The derivative of the logarithm of the branching ratio with respect to tau, at fixed thresholds and cross-section constants, is minus the threshold gap b − a divided by tau². -/
theorem deriv_log_branching_ratio_wrt_tau (tau a b sA sB : ℝ) (htau : 0 < tau) (ha : 0 < a) (hb : 0 < b) (hsA : 0 < sA)
    (hsB : 0 < sB) :
    deriv (fun tau ↦ log (sA / sB * exp ((b - a) / tau))) tau = (-(b - a)) / tau ^ 2 := by
  have hder : HasDerivAt (fun tau ↦ log (sA / sB * exp ((b - a) / tau))) _ tau :=
    (((hasDerivAt_const _ (b - a)).fun_div (hasDerivAt_id' _) (by positivity)).exp.const_mul (sA / sB)).log (by positivity)
  rw [hder.deriv]
  field_simp
  ring

/-- The logarithm of √tau · exp(−a/tau), the tau-dependent factor of channel A's rate coefficient, has the derivative 1/(2 tau) + a/tau² with respect to tau at fixed threshold a. -/
theorem deriv_log_rate_factor_wrt_tau (tau a : ℝ) (htau : 0 < tau) (ha : 0 < a) :
    deriv (fun tau ↦ log (√tau * exp ((-a) / tau))) tau = 1 / (2 * tau) + a / tau ^ 2 := by
  have hder : HasDerivAt (fun tau ↦ log (√tau * exp ((-a) / tau))) _ tau :=
    (((hasDerivAt_id' _).sqrt (by positivity)).fun_mul ((hasDerivAt_const _ (-a)).fun_div (hasDerivAt_id' _) (by positivity)).exp).log (by positivity)
  rw [hder.deriv]
  field_simp
  rw [Real.sq_sqrt (by positivity)]
  ring

end TwoChannelsOfSfDissociationBy
